import Mathlib

/-!
# Hydrogen pressure along a getter-coated tube: continuous profile and three-node model

Hydrogen flows steadily, in molecular flow at uniform temperature, into a long getter-coated tube of radius rr and length tl. A wall hit captures a molecule with small, uniform probability ss; otherwise it is re-emitted diffusely. Outgassing and end effects are neglected, and the closed end plate captures nothing. The wall-hit rate q, proportional to pressure, then obeys q″ = q/w², with decay length w = 2·rr/√(3·ss). The axial flow is proportional to −dq/dz, where z is the distance from the open end or, for a single segment, from its left end. A segment has length aa and hit rates qa and qb at its left and right ends. The simple three-node model lumps capture at the open end, middle and closed end. With xx = tl/w, its balances give the open-to-closed pressure ratio 2(1 + g/2)² − 1, where g = xx²/4.
-/

open Real

namespace HydrogenPressureAlongAGetterCoated

/-- The pressure profile cosh[(tl − z)·√(3·ss)/(2·rr)], relative to the closed end, has zero derivative with respect to z at the closed end z = tl. -/
theorem tube_profile_has_zero_slope_at_closed_end (rr ss tl : ℝ) (hrr : 0 < rr) (hss : 0 < ss) (htl : 0 < tl) :
    deriv (fun z ↦ cosh ((tl - z) * √(3 * ss) / (2 * rr))) tl = 0 := by
  have hder : HasDerivAt (fun z ↦ cosh ((tl - z) * √(3 * ss) / (2 * rr))) _ tl :=
    ((((hasDerivAt_id' _).const_sub tl).mul_const (√(3 * ss))).div_const (2 * rr)).cosh
  rw [hder.deriv]
  norm_num

/-- For the segment profile q(z) = [qa·sinh((aa − z)/w) + qb·sinh(z/w)]/sinh(aa/w), the value of −dq/dz at the left end z = 0 is the sum of an exchange term qa − qb and a capture term (cosh(aa/w) − 1)·qa, both divided by w·sinh(aa/w). -/
theorem segment_inlet_gradient_splits_into_exchange_and_capture (w aa qa qb : ℝ) (hw : 0 < w) (haa : 0 < aa) (hqa : 0 < qa) (hqb : 0 < qb) :
    -deriv (fun z ↦ (qa * sinh ((aa - z) / w) + qb * sinh (z / w)) / sinh (aa / w)) 0 = (qa - qb + (cosh (aa / w) - 1) * qa) / (w * sinh (aa / w)) := by
  have hder : HasDerivAt (fun z ↦ (qa * sinh ((aa - z) / w) + qb * sinh (z / w)) / sinh (aa / w)) _ 0 :=
    (((((hasDerivAt_id' _).const_sub aa).div_const w).sinh.const_mul qa).fun_add (((hasDerivAt_id' _).div_const w).sinh.const_mul qb)).div_const (sinh (aa / w))
  rw [hder.deriv]
  simp
  ring

/-- The open-to-closed pressure ratio of the simple three-node model, 2(1 + xx²/8)² − 1, equals 1 + xx²/2 + xx⁴/32. -/
theorem simple_three_node_pressure_ratio_as_polynomial (xx : ℝ) (hxx : 0 < xx) :
    2 * (1 + xx ^ 2 / 8) ^ 2 - 1 = 1 + xx ^ 2 / 2 + xx ^ 4 / 32 := by
  ring

end HydrogenPressureAlongAGetterCoated
